import Mathlib

/-!
# SiF₂ and SiF₄ as products of silicon etching by fluorine atoms

Fluorine atoms arrive with the constant flux J (atoms per area and time) at a silicon surface of independent sites. A site carrying 0, 1, 2 or 3 fluorine atoms gains another with the rate C0 * J, C1 * J, C2 * J or C3 * J, where C0 to C3 are effective reaction cross-sections. A site with two fluorine atoms can instead desorb as SiF₂, with the rate K. A site with three cannot lose fluorine or desorb, and its next fluorine atom turns it into SiF₄, which leaves at once. Each departing silicon atom exposes a new one without fluorine, and products do not return.

In the steady state, fs is the fraction of the removed silicon that leaves as SiF₂, and rs is the number of silicon atoms removed per site and time. Derivatives are taken with respect to J, with K and the cross-sections fixed.
-/

open Real

namespace SifAndSifAsProductsOf

/-- The ratio rs / J of the silicon removal rate per site to the fluorine flux has the derivative −(rs / J)² (1 + C2 / C3) K / (K + C2 J)² with respect to the flux. -/
theorem deriv_removal_rate_per_flux (K C0 C1 C2 C3 J rs : ℝ) (hK : 0 < K) (hC0 : 0 < C0) (hC1 : 0 < C1) (hC2 : 0 < C2)
    (hC3 : 0 < C3) (hJ : 0 < J)
    (ers : rs = 1 / ((1 / C0 + 1 / C1) / J + (1 + C2 / C3) / (K + C2 * J))) :
    deriv (fun J ↦ 1 / ((1 / C0 + 1 / C1) / J + (1 + C2 / C3) / (K + C2 * J)) / J) J = (-(rs / J) ^ 2) * (1 + C2 / C3) * K / (K + C2 * J) ^ 2 := by
  subst ers
  have hder : HasDerivAt (fun J ↦ 1 / ((1 / C0 + 1 / C1) / J + (1 + C2 / C3) / (K + C2 * J)) / J) _ J :=
    ((hasDerivAt_const _ 1).fun_div (((hasDerivAt_const _ (1 / C0 + 1 / C1)).fun_div (hasDerivAt_id' _) (by positivity)).fun_add ((hasDerivAt_const _ (1 + C2 / C3)).fun_div (((hasDerivAt_id' _).const_mul C2).const_add K) (by positivity))) (by positivity)).fun_div (hasDerivAt_id' _) (by positivity)
  rw [hder.deriv]
  field_simp
  ring

/-- The SiF₂ production rate per site, fs * rs, equals K divided by the sum (K / J)(1 / C0 + 1 / C1) + C2 / C0 + C2 / C1 + 1 + C2 / C3. -/
theorem sif2_production_rate_eq (K C0 C1 C2 C3 J fs rs : ℝ) (hK : 0 < K) (hC0 : 0 < C0) (hC1 : 0 < C1) (hC2 : 0 < C2)
    (hC3 : 0 < C3) (hJ : 0 < J) (efs : fs = K / (K + C2 * J))
    (ers : rs = 1 / ((1 / C0 + 1 / C1) / J + (1 + C2 / C3) / (K + C2 * J))) :
    fs * rs = K / (K / J * (1 / C0 + 1 / C1) + C2 / C0 + C2 / C1 + 1 + C2 / C3) := by
  subst ers efs
  field_simp
  ring

/-- The flux times the derivative of the SiF₂ fraction with respect to the flux equals −fs (1 − fs), the negative product of the SiF₂ and SiF₄ fractions. -/
theorem flux_mul_deriv_sif2_fraction (K C2 J fs : ℝ) (hK : 0 < K) (hC2 : 0 < C2) (hJ : 0 < J) (efs : fs = K / (K + C2 * J)) :
    J * deriv (fun J ↦ K / (K + C2 * J)) J = (-fs) * (1 - fs) := by
  subst efs
  have hder : HasDerivAt (fun J ↦ K / (K + C2 * J)) _ J :=
    (hasDerivAt_const _ K).fun_div (((hasDerivAt_id' _).const_mul C2).const_add K) (by positivity)
  rw [hder.deriv]
  field_simp
  ring

end SifAndSifAsProductsOf
